import Mathlib

/-!
# Structural relaxation and resistance drift of a phase-change glass

An amorphous phase-change material relaxes at constant temperature T. Its dimensionless state variable S starts at q and falls by a small fixed amount per relaxation event, over the barrier Eₛ(1 − S). With k the Boltzmann constant, b = Eₛ/(kT), and v is the attempt frequency times the drop of S per event. The rate equation dS/dt = −v·exp(−b)·exp(b·S) has the solution S(t) = −ln((t + tau0s)/tau1s)/b, which is taken as given here. In it, t is the time since the end of programming, tau1s = exp(b)/(b·v) and tau0s = tau1s·exp(−b·q).

The low-field resistance R is proportional to exp(E_a/(kT)), and its activation energy E_a falls linearly with S, by α per unit of S. The drift exponent is n = α/Eₛ, so ln(R(t)/R(0)) = n·b·(q − S(t)).
-/

open Real

namespace StructuralRelaxationAndResistanceDriftOf

/-- At t = 0, the time derivative of the state variable S is −1/(b·tau0s). -/
theorem initial_relaxation_rate (b v q tau1s tau0s : ℝ) (hb : 0 < b) (hv : 0 < v) (hq : 0 < q)
    (etau1s : tau1s = exp b / (b * v)) (etau0s : tau0s = tau1s * exp ((-b) * q)) :
    deriv (fun t ↦ (-log ((t + exp b / (b * v) * exp ((-b) * q)) / (exp b / (b * v)))) / b) 0 = (-1) / (b * tau0s) := by
  subst etau0s etau1s
  have hder : HasDerivAt (fun t ↦ (-log ((t + exp b / (b * v) * exp ((-b) * q)) / (exp b / (b * v)))) / b) _ 0 :=
    ((((hasDerivAt_id' _).add_const (exp b / (b * v) * exp ((-b) * q))).div_const (exp b / (b * v))).log (by positivity)).fun_neg.div_const b
  rw [hder.deriv]
  field_simp
  ring

/-- At any time t > 0, the slope of ln R against ln t, written as t times the time derivative of ln(R(t)/R(0)), is n·t/(t + tau0s). -/
theorem log_log_slope_of_resistance_drift (b v t q n tau1s tau0s : ℝ) (hb : 0 < b) (hv : 0 < v) (ht : 0 < t) (hq : 0 < q)
    (hn : 0 < n) (etau1s : tau1s = exp b / (b * v)) (etau0s : tau0s = tau1s * exp ((-b) * q)) :
    t * deriv (fun t ↦ n * b * (q - (-log ((t + exp b / (b * v) * exp ((-b) * q)) / (exp b / (b * v)))) / b)) t = n * t / (t + tau0s) := by
  subst etau0s etau1s
  have hder : HasDerivAt (fun t ↦ n * b * (q - (-log ((t + exp b / (b * v) * exp ((-b) * q)) / (exp b / (b * v)))) / b)) _ t :=
    ((((((hasDerivAt_id' _).add_const (exp b / (b * v) * exp ((-b) * q))).div_const (exp b / (b * v))).log (by positivity)).fun_neg.div_const b).const_sub q).const_mul (n * b)
  rw [hder.deriv]
  field_simp

end StructuralRelaxationAndResistanceDriftOf
